import Mathlib

/-!
# Output reflection and odd-mode Routh–Hurwitz expression of a two-transistor amplifier

A linearised amplifier has two identical transistors in parallel, each with transconductance gₘ and, at gate and drain, shunt conductance G, series inductance L and total capacitance C, including feedback capacitance C_f.

At the ports, sa = S₁₁ and sb = S₂₂ are scattering parameters, sp = S₁₂S₂₁, and D = sa·sb − sp. The source reflection coefficient Γ_S is sg, and sc stands for the conjugate S₁₁*. These complex quantities are represented by independent positive real variables.

In the odd mode the transistors carry opposite voltages. For time dependence exp(st) and x = s√(LC), its characteristic polynomial is taken to be c₄x⁴ + c₃x³ + c₂x² + c₁x + c₀, with c₄ = 1 − ks², c₃ = 2qs + es, c₂ = 2 + qs², c₁ = 2qs, c₀ = 1. Here qs = G√(L/C), ks = C_f/C and es = ks·gₘ√(L/C).
-/

open Real

namespace OutputReflectionAndOddModeRouth

/-- For positive real values with nonzero denominators, the output reflection coefficient (sb − D·sg)/(1 − sa·sg) equals (sb − D·sc + sp·u)/(1 − sa·sc), where u = (sg − sc)/(1 − sa·sg). -/
theorem output_reflection_decomposition_for_positive_reals (sa sb sc sp sg : ℝ) (hsa : 0 < sa) (hsb : 0 < sb) (hsc : 0 < sc) (hsp : 0 < sp)
    (hsg : 0 < sg) (hne : 1 - sa * sg ≠ 0) (hne1 : 1 - sa * sc ≠ 0) :
    (sb - (sa * sb - sp) * sg) / (1 - sa * sg) = (sb - (sa * sb - sp) * sc + sp * (sg - sc) / (1 - sa * sg)) / (1 - sa * sc) := by
  field_simp
  ring

/-- For the coefficients of the odd-mode quartic, the Routh–Hurwitz expression c₃c₂c₁ − c₃²c₀ − c₄c₁² equals 2·qs³·es + 4·qs⁴ + 4·ks²·qs² − es². -/
theorem odd_mode_routh_hurwitz_expression_expanded (qs ks es : ℝ) (hqs : 0 < qs) (hks : 0 < ks) (hes : 0 < es) :
    (2 * qs + es) * (2 + qs ^ 2) * 2 * qs - (2 * qs + es) ^ 2 - (1 - ks ^ 2) * (2 * qs) ^ 2 = 2 * qs ^ 3 * es + 4 * qs ^ 4 + 4 * ks ^ 2 * qs ^ 2 - es ^ 2 := by
  ring

end OutputReflectionAndOddModeRouth
